import Mathlib

/-!
# Coefficients of the Darwin contact terms in H₂

In atomic units with clamped point nuclei, the Darwin operator is (α²/8) Σᵢ ∇ᵢ²V, where V is the Coulomb potential energy and α the fine-structure constant. The Laplacian of a Coulomb term is a delta function whose strength is, by Gauss's theorem, the flux of its gradient through a sphere: 4πr² times its derivative with respect to r. Here r > 0 is the sphere's radius, an electron–proton distance in −1/r and the electron–electron distance in 1/r. Singlet H₂ has four equivalent electron–proton pairs, and both electrons' Laplacians act on the repulsion, giving the factors 4 and 2. The divisor 8 comes from α²/8. Taking these facts as premises, the theorems evaluate the numerical coefficients in the Darwin energy E_D = 2πα²ρ_A(0) − πα²ρ₁₂(0), where ρ_A(0) and ρ₁₂(0) are the electron–proton and electron–electron contact densities.
-/

open Real

namespace CoefficientsOfTheDarwinContactTerms

/-- For any radius r > 0, the flux 4πr² d(−1/r)/dr of the gradient of the electron–proton attraction, multiplied by 4 for the four pairs and divided by 8, equals 2π. -/
theorem electron_proton_darwin_coefficient_eq_two_pi (r : ℝ) (hr : 0 < r) :
    4 * (4 * π * r ^ 2 * deriv (fun r ↦ (-1) / r) r) / 8 = 2 * π := by
  have hder : HasDerivAt (fun r ↦ (-1) / r) _ r :=
    (hasDerivAt_const _ (-1)).fun_div (hasDerivAt_id' _) (by positivity)
  rw [hder.deriv]
  field_simp
  ring

/-- For any radius r > 0, the flux 4πr² d(1/r)/dr of the gradient of the electron–electron repulsion, multiplied by 2 for the two Laplacians and divided by 8, equals −π. -/
theorem electron_electron_darwin_coefficient_eq_neg_pi (r : ℝ) (hr : 0 < r) :
    2 * (4 * π * r ^ 2 * deriv (fun r ↦ 1 / r) r) / 8 = -π := by
  have hder : HasDerivAt (fun r ↦ 1 / r) _ r :=
    (hasDerivAt_const _ 1).fun_div (hasDerivAt_id' _) (by positivity)
  rw [hder.deriv]
  field_simp
  ring

end CoefficientsOfTheDarwinContactTerms
